import Mathlib

/-!
# The van der Pauw relation: cross-ratio sum and a quadratic map of the disk

A graphene flake is modelled as a uniform, isotropic, simply connected ohmic sheet of sheet resistance R_s, with steady current and no magnetic field. Point contacts A, B, C, D lie counterclockwise on its edge. A conformal map to the upper half-plane sends them to real points t_A < t_B < t_C < t_D, with gaps g1 = t_B − t_A, g2 = t_C − t_B, g3 = t_D − t_C. For the four-terminal resistances, the half-plane potential gives the cross-ratios

P = exp(−πR_AB,CD/R_s) = g2(g1+g2+g3)/((g1+g2)(g2+g3)),
Q = exp(−πR_BC,DA/R_s) = g1·g3/((g1+g2)(g2+g3)).

These expressions are taken as premises.

A model flake is the image of the unit disk under X + iY = L(ζ + kζ²), where ζ = u + iv, L is a length scale and k the deformation parameter (0 < k < 1/2). Thus X/L = u + k(u² − v²) and Y/L = v + 2kuv.
-/

open Real

namespace TheVanDerPauwRelationCross

/-- For any positive gaps g1, g2, g3 between the four contacts on the real axis, the cross-ratios P and Q add to 1. This is the algebraic step of the van der Pauw relation. -/
theorem van_der_pauw_cross_ratios_sum_to_one (g1 g2 g3 : ℝ) (hg1 : 0 < g1) (hg2 : 0 < g2) (hg3 : 0 < g3) :
    g2 * (g1 + g2 + g3) / ((g1 + g2) * (g2 + g3)) + g1 * g3 / ((g1 + g2) * (g2 + g3)) = 1 := by
  field_simp
  ring

/-- For all real u, v and k, the real part X/L and the imaginary part Y/L of ζ + kζ² satisfy ∂(X/L)/∂v = −∂(Y/L)/∂u, one of the two Cauchy–Riemann equations. -/
theorem quadratic_map_satisfies_one_cauchy_riemann_equation (u v k : ℝ) :
    deriv (fun v ↦ u + k * (u ^ 2 - v ^ 2)) v = -deriv (fun u ↦ v + 2 * k * u * v) u := by
  have hder1 : HasDerivAt (fun v ↦ u + k * (u ^ 2 - v ^ 2)) _ v :=
    ((((hasDerivAt_id' _).fun_pow 2).const_sub (u ^ 2)).const_mul k).const_add u
  have hder2 : HasDerivAt (fun u ↦ v + 2 * k * u * v) _ u :=
    (((hasDerivAt_id' _).const_mul (2 * k)).mul_const v).const_add v
  rw [hder1.deriv, hder2.deriv]
  ring

end TheVanDerPauwRelationCross
